import Mathlib

/-!
# Logarithmic growth of oxide on a stored silicon wafer

An oxide grows on an HF-last silicon wafer during storage under constant conditions. Its thickness x is the oxide volume per nominal wafer area, and the growth rate is assumed to be dx/dt = k·exp(−x/L). Here k is the growth rate of the bare surface, L is the thickness whose addition divides the rate by e, and t is the storage time. A surface that is bare at t = 0 then follows x = L·log(1 + k·t/L), with log the natural logarithm. A surface that already carries the oxide thickness x0 at t = 0 follows x = L·log(exp(x0/L) + k·t/L). The symbol z stands for the dimensionless time k·t/L.
-/

open Real

namespace LogarithmicGrowthOfOxideOnA

/-- For the growth law with a bare start, the storage time multiplied by the growth rate equals L·z/(1 + z), where z = k·t/L. -/
theorem time_mul_growth_rate_of_bare_start (L k t : ℝ) (hL : 0 < L) (hk : 0 < k) (ht : 0 < t) :
    t * deriv (fun t ↦ L * log (1 + k * t / L)) t = L * (k * t / L) / (1 + k * t / L) := by
  have hder : HasDerivAt (fun t ↦ L * log (1 + k * t / L)) _ t :=
    (((((hasDerivAt_id' _).const_mul k).div_const L).const_add 1).log (by positivity)).const_mul L
  rw [hder.deriv]
  ring

/-- For the growth law with initial oxide thickness x0, the growth rate at time t is k divided by exp(x0/L) + k·t/L. -/
theorem growth_rate_with_initial_oxide (L k t x0 : ℝ) (hL : 0 < L) (hk : 0 < k) (ht : 0 < t) (hx0 : 0 < x0) :
    deriv (fun t ↦ L * log (exp (x0 / L) + k * t / L)) t = k / (exp (x0 / L) + k * t / L) := by
  have hder : HasDerivAt (fun t ↦ L * log (exp (x0 / L) + k * t / L)) _ t :=
    (((((hasDerivAt_id' _).const_mul k).div_const L).const_add (exp (x0 / L))).log (by positivity)).const_mul L
  rw [hder.deriv]
  field_simp

/-- The argument of the logarithm in the growth law with initial oxide, divided by the one for a bare start at the same time, equals 1 + (exp(x0/L) − 1)/(1 + z). -/
theorem log_argument_ratio_initial_oxide_to_bare_start (L z x0 : ℝ) (hL : 0 < L) (hz : 0 < z) (hx0 : 0 < x0) :
    (exp (x0 / L) + z) / (1 + z) = 1 + (exp (x0 / L) - 1) / (1 + z) := by
  field_simp
  ring

end LogarithmicGrowthOfOxideOnA
